import Mathlib

/-!
# Spin-dependent recombination at a silicon dangling bond

A dangling bond at the Si/SiO₂ interface holds one electron, which forms a pair with a second electron trapped nearby. The singlet component of the pair recombines at rate r, and every pair dissociates at rate d. Spin-lattice relaxation during the pair's life is neglected. Resonant microwaves flip the defect spin.

xd is the Zeeman splitting of the defect spin divided by 2k_BT. J is the exchange coupling as an angular frequency, dl the Larmor angular frequency of the defect spin minus that of the other spin, k = d + r/2, and cc = (k² + J²)/(k² + J² + dl²). q is the product of the thermal polarisations of the two spins at pair formation. Ydark and Ysat are the recombination probabilities per pair without microwaves and at microwave saturation, both for weak coupling (dl ≫ k + |J|).
-/

open Real

namespace SpinDependentRecombinationAtASilicon

/-- The defect spin polarisation, written with the Boltzmann weights of the two spin states, equals −tanh xd. -/
theorem defect_polarisation_eq_neg_tanh (xd : ℝ) (hxd : 0 < xd) :
    (exp (-xd) - exp xd) / (exp (-xd) + exp xd) = -tanh xd := by
  simp only [Real.sinh_eq, Real.cosh_eq, Real.tanh_eq_sinh_div_cosh]
  field_simp
  ring

/-- For a pair that starts antiparallel, with both antiparallel states equally populated, the recombination probability r(2k − r·cc)/(4k² − r²·cc) equals the weak-coupling value r/(r + 2d) times one minus the correction 2rd·cc/(4k² − r²·cc). -/
theorem antiparallel_yield_eq_weak_coupling_yield_with_correction (r d J dl k cc : ℝ) (hr : 0 < r) (hd : 0 < d) (hJ : 0 < J) (hdl : 0 < dl)
    (hne : 4 * k ^ 2 - r ^ 2 * cc ≠ 0) (ek : k = d + r / 2)
    (ecc : cc = (k ^ 2 + J ^ 2) / (k ^ 2 + J ^ 2 + dl ^ 2)) :
    r * (2 * k - r * cc) / (4 * k ^ 2 - r ^ 2 * cc) = r / (r + 2 * d) * (1 - 2 * r * d * cc / (4 * k ^ 2 - r ^ 2 * cc)) := by
  subst ecc ek
  grind

/-- At zero microwave flip rate, the formula for the recombination yield under microwaves gives the dark yield (1 − q)r/(2(r + 2d)). -/
theorem microwave_yield_at_zero_flip_rate_eq_dark_yield (q r d Ydark : ℝ) (hq : 0 < q) (hr : 0 < r) (hd : 0 < d)
    (hne : d * (r + 2 * d) + 0 * (r + 4 * d) ≠ 0)
    (eYdark : Ydark = (1 - q) * r / (2 * (r + 2 * d))) :
    r * ((1 - q) * d / 2 + 0) / (d * (r + 2 * d) + 0 * (r + 4 * d)) = Ydark := by
  subst eYdark
  field_simp
  ring

/-- From the dark yield to the saturated yield, the relative change is (s + q)/(1 − q), where s = r/(r + 4d). -/
theorem relative_yield_change_at_saturation (q r d Ydark Ysat : ℝ) (hq : 0 < q) (hr : 0 < r) (hd : 0 < d) (hne : Ydark ≠ 0)
    (hne1 : 1 - q ≠ 0) (eYdark : Ydark = (1 - q) * r / (2 * (r + 2 * d)))
    (eYsat : Ysat = r / (r + 4 * d)) :
    Ysat / Ydark - 1 = (r / (r + 4 * d) + q) / (1 - q) := by
  subst eYsat eYdark
  field_simp
  ring

end SpinDependentRecombinationAtASilicon
